import Mathlib

/-!
# Light-hole and heavy-hole splitting in a (001) film with split-off mixing

A uniform, unstrained (001) film of a diamond-structure crystal has thickness L and hard walls. The in-plane wave vector is zero. The valence states are an orbital triplet times spin 1/2, with a kinetic energy of second order in the wave vector along the film normal and a spin-orbit term independent of it. Hole energies count positive downward into the valence band.

D is the bulk spin-orbit splitting. g is γ₂ħ²π²n²/(2m₀L²), with the Luttinger parameter γ₂ > 0, the free-electron mass m₀ and the level number n. Rg = √((D/2 − g)² + 8g²) is half the energy separation between the split-off and light-hole levels of the same n. The light-hole energy minus the heavy-hole energy at the same n is 3g + D/2 − Rg.
-/

open Real

namespace LightHoleAndHeavyHoleSplitting

/-- The square of half the separation between the split-off and light-hole levels equals 9(g − D/18)² + 2D²/9. -/
theorem sq_half_light_hole_split_off_separation_eq_completed_square (D g Rg : ℝ) (hD : 0 < D) (hg : 0 < g) (eRg : Rg = √((D / 2 - g) ^ 2 + 8 * g ^ 2)) :
    Rg ^ 2 = 9 * (g - D / 18) ^ 2 + 2 * D ^ 2 / 9 := by
  subst eRg
  rw [Real.sq_sqrt (by positivity)]
  ring

/-- The derivative of the light-hole minus heavy-hole energy with respect to g, at fixed D, is 3 − (18g − D)/(2Rg). -/
theorem deriv_light_heavy_hole_splitting (D g Rg : ℝ) (hD : 0 < D) (hg : 0 < g) (hne : 2 * Rg ≠ 0)
    (eRg : Rg = √((D / 2 - g) ^ 2 + 8 * g ^ 2)) :
    deriv (fun g ↦ 3 * g + D / 2 - √((D / 2 - g) ^ 2 + 8 * g ^ 2)) g = 3 - (18 * g - D) / (2 * Rg) := by
  subst eRg
  have hder : HasDerivAt (fun g ↦ 3 * g + D / 2 - √((D / 2 - g) ^ 2 + 8 * g ^ 2)) _ g :=
    (((hasDerivAt_id' _).const_mul 3).add_const (D / 2)).fun_sub (((((hasDerivAt_id' _).const_sub (D / 2)).fun_pow 2).fun_add (((hasDerivAt_id' _).fun_pow 2).const_mul 8)).sqrt (by positivity))
  rw [hder.deriv]
  ring

/-- Thirty-six times the square of half the separation between the split-off and light-hole levels exceeds (18g − D)² by exactly 8D². -/
theorem thirty_six_sq_half_separation_sub_sq_eq (D g Rg : ℝ) (hD : 0 < D) (hg : 0 < g) (eRg : Rg = √((D / 2 - g) ^ 2 + 8 * g ^ 2)) :
    36 * Rg ^ 2 - (18 * g - D) ^ 2 = 8 * D ^ 2 := by
  subst eRg
  rw [Real.sq_sqrt (by positivity)]
  ring

end LightHoleAndHeavyHoleSplitting
